import Mathlib

/-!
# Self-diffusion in a metal confined in a rigid cavity

A solid metal such as lead fills a closed, rigid cavity. It is stress-free at temperature t0, and at temperature t its pressure is P = gg·(t − t0), with constant gg. The diffusivity is assumed to be D = D₀ exp(−bb·Tₘ(P)/t), with fixed D₀ and bb. The melting temperature is Tₘ(P) = m0·exp(rr·P), where m0 is its value at zero pressure and rr is the volume change on melting divided by the latent heat, taken as constant. Temperatures are absolute. lnC is ln(D/D₀) of the confined metal at t, and x stands for the product rr·gg·t.
-/

open Real

namespace SelfDiffusionInAMetalConfined

/-- Along the heating path in the cavity, t² times the temperature derivative of ln(D/D₀) equals bb times the melting temperature at the cavity pressure, times (1 − rr·gg·t). -/
theorem arrhenius_slope_of_confined_metal (t m0 bb rr gg t0 : ℝ) (ht : 0 < t) (hm0 : 0 < m0) (hbb : 0 < bb) (hrr : 0 < rr)
    (hgg : 0 < gg) (ht0 : 0 < t0) :
    t ^ 2 * deriv (fun t ↦ (-bb) * m0 * exp (rr * gg * (t - t0)) / t) t = bb * m0 * exp (rr * gg * (t - t0)) * (1 - rr * gg * t) := by
  have hder : HasDerivAt (fun t ↦ (-bb) * m0 * exp (rr * gg * (t - t0)) / t) _ t :=
    ((((hasDerivAt_id' _).sub_const t0).const_mul (rr * gg)).exp.const_mul ((-bb) * m0)).fun_div (hasDerivAt_id' _) (by positivity)
  rw [hder.deriv]
  field_simp
  ring

/-- The tangent to the Arrhenius plot of ln(D/D₀) against 1/t, extended to 1/t = 0, has the intercept −gg·rr·bb times the melting temperature at the cavity pressure. -/
theorem arrhenius_tangent_intercept_of_confined_metal (t m0 bb rr gg t0 lnC : ℝ) (ht : 0 < t) (hm0 : 0 < m0) (hbb : 0 < bb) (hrr : 0 < rr)
    (hgg : 0 < gg) (ht0 : 0 < t0) (elnC : lnC = (-bb) * m0 * exp (rr * gg * (t - t0)) / t) :
    lnC + t * deriv (fun t ↦ (-bb) * m0 * exp (rr * gg * (t - t0)) / t) t = (-gg) * rr * bb * m0 * exp (rr * gg * (t - t0)) := by
  subst elnC
  have hder : HasDerivAt (fun t ↦ (-bb) * m0 * exp (rr * gg * (t - t0)) / t) _ t :=
    ((((hasDerivAt_id' _).sub_const t0).const_mul (rr * gg)).exp.const_mul ((-bb) * m0)).fun_div (hasDerivAt_id' _) (by positivity)
  rw [hder.deriv]
  field_simp
  ring

/-- The factor exp(x)·(1 − x), through which the Arrhenius slope of the confined metal depends on temperature, has the derivative −x·exp(x) with respect to x. -/
theorem deriv_of_arrhenius_slope_factor (x : ℝ) (hx : 0 < x) :
    deriv (fun x ↦ exp x * (1 - x)) x = (-x) * exp x := by
  have hder : HasDerivAt (fun x ↦ exp x * (1 - x)) _ x :=
    (hasDerivAt_id' _).exp.fun_mul ((hasDerivAt_id' _).const_sub 1)
  rw [hder.deriv]
  ring

end SelfDiffusionInAMetalConfined
